import Mathlib

/-!
# Cap height and clearance of a misplaced self-aligned via

In cross-section, two parallel metal lines with spacing sp fill x ≤ 0 and x ≥ sp below the plane z = 0. A dielectric cap of height ht covers the dielectric between them. A via on the first line is shifted so that its edge stands at x = sh, resting on the cap. The required clearance to the neighbouring line is cv. Positive offsets a, bb, p, q locate a via point (sh−a, ht+bb) and a neighbour point (sp+p, −q). For 0 ≤ sp−sh < cv ≤ sp, the minimum cap height is √(cv²−(sp−sh)²), and the clearance stops increasing at the saturation height √(sh(2sp−sh)).

In the last theorem, sp instead denotes the remaining gap (spacing minus shift), and et is an extra shift. There the minimum height is √(cv²−sp²), and its derivative with respect to the shift is sp/√(cv²−sp²).
-/

open Real

namespace CapHeightAndClearanceOfA

/-- The squared distance between a point of the via above the cap and a point of the neighbouring line equals the squared corner-to-corner distance (sp − sh)² + ht² plus four terms containing the offsets from the corners. -/
theorem via_neighbour_squared_distance_expansion (sp sh ht a bb p q : ℝ) (hsp : 0 < sp) (hsh : 0 < sh) (hht : 0 < ht) (ha : 0 < a)
    (hbb : 0 < bb) (hp : 0 < p) (hq : 0 < q) :
    (sp + p - (sh - a)) ^ 2 + (ht + bb + q) ^ 2 = (sp - sh) ^ 2 + ht ^ 2 + 2 * (sp - sh) * (a + p) + (a + p) ^ 2 + 2 * ht * (bb + q) + (bb + q) ^ 2 := by
  ring

/-- The squared saturation height minus the squared minimum cap height equals the squared line spacing minus the squared required clearance, independently of the shift. -/
theorem saturation_height_sq_sub_min_height_sq (sp sh cv : ℝ) (hsp : 0 < sp) (hsh : 0 < sh) (hcv : 0 < cv) :
    sh * (2 * sp - sh) - (cv ^ 2 - (sp - sh) ^ 2) = sp ^ 2 - cv ^ 2 := by
  ring

/-- With sp the remaining gap and a nonzero minimum cap height, the square of the tangent estimate of the height after an extra shift et exceeds the squared required height cv² − (sp − et)² by et²·cv²/(cv² − sp²). -/
theorem tangent_height_sq_sub_required_height_sq (sp et cv : ℝ) (hsp : 0 < sp) (het : 0 < et) (hcv : 0 < cv)
    (hne : √(cv ^ 2 - sp ^ 2) ≠ 0) (hne1 : cv ^ 2 - sp ^ 2 ≠ 0) :
    (√(cv ^ 2 - sp ^ 2) + et * sp / √(cv ^ 2 - sp ^ 2)) ^ 2 - (cv ^ 2 - (sp - et) ^ 2) = et ^ 2 * cv ^ 2 / (cv ^ 2 - sp ^ 2) := by
  grind

end CapHeightAndClearanceOfA
